import Mathlib

/-!
# Undercut of a plasma-etched resist: temperature threshold and warming on a cooled chuck

A resist is etched in an oxygen plasma under an inert mask. Its unprotected wall recedes at the rate R₀·exp(−Eₐ/kT), while vertical ions lower the floor at a temperature-independent rate V. At constant absolute temperature x, the ratio of undercut to depth is r·exp(−ee/x), where r = R₀/V and ee = Eₐ/k is the activation energy divided by Boltzmann's constant. The tolerance for this ratio is y. For r > y, the ratio reaches y at the threshold temperature Th = ee/log(r/y), log being the natural logarithm.

Wafer and resist share one temperature, Tsol at time t, and have the heat capacity cc per area. They receive a constant plasma heat flux q and pass heat through a conductance g per area to a chuck at temperature Tc. The etch starts at t = 0 with the wafer at the chuck temperature.
-/

open Real

namespace UndercutOfAPlasmaEtchedResist

/-- The derivative of the undercut ratio r·exp(−ee/x) with respect to the temperature x equals ee/x² times the ratio itself. -/
theorem undercut_ratio_temperature_derivative (x ee r : ℝ) (hx : 0 < x) (hee : 0 < ee) (hr : 0 < r) :
    deriv (fun x ↦ r * exp ((-ee) / x)) x = ee / x ^ 2 * r * exp ((-ee) / x) := by
  have hder : HasDerivAt (fun x ↦ r * exp ((-ee) / x)) _ x :=
    ((hasDerivAt_const _ (-ee)).fun_div (hasDerivAt_id' _) (by positivity)).exp.const_mul r
  rw [hder.deriv]
  ring

/-- For log(r/y) ≠ 0, the tolerance y times the derivative of the threshold Th = ee/log(r/y) with respect to y equals Th²/ee. -/
theorem threshold_sensitivity_to_tolerance (ee r y Th : ℝ) (hee : 0 < ee) (hr : 0 < r) (hy : 0 < y) (hne : log (r / y) ≠ 0)
    (eTh : Th = ee / log (r / y)) :
    y * deriv (fun y ↦ ee / log (r / y)) y = Th ^ 2 / ee := by
  subst eTh
  have hder : HasDerivAt (fun y ↦ ee / log (r / y)) _ y :=
    (hasDerivAt_const _ ee).fun_div (((hasDerivAt_const _ r).fun_div (hasDerivAt_id' _) (by positivity)).log (by positivity)) hne
  rw [hder.deriv]
  field_simp
  ring

/-- At times t > 0, the temperature Tsol = Tc + (q/g)·(1 − exp(−g·t/cc)) satisfies the heat balance: cc times its time derivative equals the plasma heat flux q minus the flux g·(Tsol − Tc) to the chuck. -/
theorem warming_curve_satisfies_heat_balance (t g q cc Tc Tsol : ℝ) (ht : 0 < t) (hg : 0 < g) (hq : 0 < q) (hcc : 0 < cc)
    (hTc : 0 < Tc) (eTsol : Tsol = Tc + q / g * (1 - exp ((-g) * t / cc))) :
    cc * deriv (fun t ↦ Tc + q / g * (1 - exp ((-g) * t / cc))) t = q - g * (Tsol - Tc) := by
  subst eTsol
  have hder : HasDerivAt (fun t ↦ Tc + q / g * (1 - exp ((-g) * t / cc))) _ t :=
    (((((hasDerivAt_id' _).const_mul (-g)).div_const cc).exp.const_sub 1).const_mul (q / g)).const_add Tc
  rw [hder.deriv]
  field_simp
  ring

/-- At t = 0, the temperature Tc + (q/g)·(1 − exp(−g·t/cc)) equals the chuck temperature Tc. -/
theorem warming_curve_starts_at_chuck_temperature (g q cc Tc : ℝ) (hg : 0 < g) (hq : 0 < q) (hcc : 0 < cc) (hTc : 0 < Tc) :
    Tc + q / g * (1 - exp ((-g) * 0 / cc)) = Tc := by
  norm_num

end UndercutOfAPlasmaEtchedResist
